import Mathlib

/-!
# Row-buffer misses per request for interleaved DRAM streams

Each bank of a DRAM keeps one row open; a request to any other row is a miss. There is no refresh. Sequential streams are served round-robin without reordering, k requests per turn. Each stream makes n requests to a row, then moves to an unused row; k divides n, and each row begins at the start of a turn. The symbol p is the probability that the first request of a turn continuing an already opened row hits. A row's first request misses, each of its other n/k − 1 turns begins with a miss with probability 1 − p, and all remaining requests hit. This count, giving on average 1 + (n/k − 1)(1 − p) misses per row, is taken as a premise. The theorems are algebraic identities in positive real numbers n, k and p.
-/

open Real

namespace RowBufferMissesPerRequestFor

/-- The mean number of misses per row, 1 + (n/k − 1)(1 − p), divided by the n requests to the row, equals (1 − p)/k + p/n. -/
theorem misses_per_request_from_misses_per_row (n k p : ℝ) (hn : 0 < n) (hk : 0 < k) (hp : 0 < p) :
    (1 + (n / k - 1) * (1 - p)) / n = (1 - p) / k + p / n := by
  field_simp
  ring

/-- The mean number of misses per request written as 1/n for the first requests of rows plus (1 − p)(1/k − 1/n) for bank conflicts equals (1 − p)/k + p/n. -/
theorem miss_rate_two_forms_agree (n k p : ℝ) (hn : 0 < n) (hk : 0 < k) (hp : 0 < p) :
    1 / n + (1 - p) * (1 / k - 1 / n) = (1 - p) / k + p / n := by
  ring

/-- At p = 1, the case without bank conflicts, the mean number of misses per request (1 − p)/k + p/n reduces to 1/n, whatever the number k of requests per turn. -/
theorem miss_rate_without_conflicts (n k : ℝ) (hn : 0 < n) (hk : 0 < k) :
    (1 - 1) / k + 1 / n = 1 / n := by
  ring

end RowBufferMissesPerRequestFor
